import Mathlib

/-!
# Flow of a marginally irrelevant coupling near a critical point

Near a critical point, as in a weakly diluted square-lattice Ising magnet, coarse graining to e^l lattice spacings gives a running thermal field t(l) and a running, marginally irrelevant coupling ul (the disorder strength in the magnet). The premises are the flow equations d(ul)/dl = −ul² and d(ln|t|)/dl = y − cc·ul. Here l is the logarithmic length scale, u is the initial value of the coupling at l = 0, y is the thermal eigenvalue, and cc is the coefficient with which ul lowers it (y = 1 and cc = 1/2 for the diluted Ising model). The expression y·l − cc·log(1 + u·l), with log the natural logarithm, represents ln(t(l)/t(0)). In a variant, the running coupling is ub, with the same initial value u and flow equation d(ub)/dl = −b·ub². The theorems take l, u, y, cc and b positive.
-/

open Real

namespace FlowOfAMarginallyIrrelevantCoupling

/-- The running coupling ul = u/(1 + u·l) satisfies the flow equation d(ul)/dl = −ul². -/
theorem running_coupling_solves_flow_equation (l u ul : ℝ) (hl : 0 < l) (hu : 0 < u) (eul : ul = u / (1 + u * l)) :
    deriv (fun l ↦ u / (1 + u * l)) l = -ul ^ 2 := by
  subst eul
  have hder : HasDerivAt (fun l ↦ u / (1 + u * l)) _ l :=
    (hasDerivAt_const _ u).fun_div (((hasDerivAt_id' _).const_mul u).const_add 1) (by positivity)
  rw [hder.deriv]
  field_simp
  ring

/-- The expression y·l − cc·log(1 + u·l) for ln(t(l)/t(0)) has derivative y − cc·ul with respect to l, where ul = u/(1 + u·l). -/
theorem log_thermal_field_solves_flow_equation (l u y cc ul : ℝ) (hl : 0 < l) (hu : 0 < u) (hy : 0 < y) (hcc : 0 < cc)
    (eul : ul = u / (1 + u * l)) :
    deriv (fun l ↦ y * l - cc * log (1 + u * l)) l = y - cc * ul := by
  subst eul
  have hder : HasDerivAt (fun l ↦ y * l - cc * log (1 + u * l)) _ l :=
    ((hasDerivAt_id' _).const_mul y).fun_sub (((((hasDerivAt_id' _).const_mul u).const_add 1).log (by positivity)).const_mul cc)
  rw [hder.deriv]
  ring

/-- For b > 0, the running coupling ub = u/(1 + b·u·l) satisfies the flow equation d(ub)/dl = −b·ub². -/
theorem running_coupling_solves_flow_equation_with_coefficient_b (l u b ub : ℝ) (hl : 0 < l) (hu : 0 < u) (hb : 0 < b) (eub : ub = u / (1 + b * u * l)) :
    deriv (fun l ↦ u / (1 + b * u * l)) l = (-b) * ub ^ 2 := by
  subst eub
  have hder : HasDerivAt (fun l ↦ u / (1 + b * u * l)) _ l :=
    (hasDerivAt_const _ u).fun_div (((hasDerivAt_id' _).const_mul (b * u)).const_add 1) (by positivity)
  rw [hder.deriv]
  field_simp
  ring

end FlowOfAMarginallyIrrelevantCoupling
